import Mathlib

/-!
# Coating a cylindrical pore from the mouth inward: capture probabilities and fit parameters

A precursor gas coats a straight cylindrical pore from its mouth inward. The wall is saturated up to the depth x and bare beyond it. In a two-direction walk, a molecule moves along the pore axis and reverses with probability g per unit length. At distance z from the mouth, Pz = (1 + g z)/(1 + g x) is the probability that an inward-moving molecule reaches x before it leaves through the mouth, and Sz = g z/(1 + g x) is the same probability for an outward-moving one.

The pore has radius r, and its wall holds at most K precursor molecules per unit area. With a constant flux J at the mouth and total exposure time t, the coating law makes J t/x a straight line in x, with intercept Aint = 2K/r and slope Bslope = 3K/(8r²).
-/

open Real

namespace CoatingACylindricalPoreFromThe

/-- The derivative with respect to z of the capture probability of an inward-moving molecule equals g times the difference between the inward and outward probabilities, Pz − Sz. -/
theorem deriv_inward_capture_probability (x z g Pz Sz : ℝ) (hx : 0 < x) (hz : 0 < z) (hg : 0 < g)
    (ePz : Pz = (1 + g * z) / (1 + g * x)) (eSz : Sz = g * z / (1 + g * x)) :
    deriv (fun z ↦ (1 + g * z) / (1 + g * x)) z = g * (Pz - Sz) := by
  subst eSz ePz
  have hder : HasDerivAt (fun z ↦ (1 + g * z) / (1 + g * x)) _ z :=
    (((hasDerivAt_id' _).const_mul g).const_add 1).div_const (1 + g * x)
  rw [hder.deriv]
  ring

/-- The derivative with respect to z of the capture probability of an outward-moving molecule equals g (Pz − Sz). -/
theorem deriv_outward_capture_probability (x z g Pz Sz : ℝ) (hx : 0 < x) (hz : 0 < z) (hg : 0 < g)
    (ePz : Pz = (1 + g * z) / (1 + g * x)) (eSz : Sz = g * z / (1 + g * x)) :
    deriv (fun z ↦ g * z / (1 + g * x)) z = g * (Pz - Sz) := by
  subst eSz ePz
  have hder : HasDerivAt (fun z ↦ g * z / (1 + g * x)) _ z :=
    ((hasDerivAt_id' _).const_mul g).div_const (1 + g * x)
  rw [hder.deriv]
  ring

/-- The pore radius r equals 3/16 of the ratio of the line's intercept to its slope. -/
theorem pore_radius_from_intercept_and_slope (r K Aint Bslope : ℝ) (hr : 0 < r) (hK : 0 < K) (eAint : Aint = 2 * K / r)
    (eBslope : Bslope = 3 * K / (8 * r ^ 2)) :
    3 * Aint / (16 * Bslope) = r := by
  subst eBslope eAint
  field_simp
  ring

/-- The saturation density K of the wall equals 3/32 of the squared intercept divided by the slope. -/
theorem saturation_density_from_intercept_and_slope (r K Aint Bslope : ℝ) (hr : 0 < r) (hK : 0 < K) (eAint : Aint = 2 * K / r)
    (eBslope : Bslope = 3 * K / (8 * r ^ 2)) :
    3 * Aint ^ 2 / (32 * Bslope) = K := by
  subst eBslope eAint
  field_simp
  ring

end CoatingACylindricalPoreFromThe
